import Mathlib

/-!
# Thermoelectric heat engine in a magnetic field: entropy production and efficiency at maximum power

A conductor in a static magnetic field steadily carries electrons (number current J1) from a hot contact (temperature Tb, electrochemical potential mh) to a cold one (Ta, mc). Jh is the heat current leaving the hot contact. The currents are linear in the forces X₁ = (mh − mc)/Ta and X₂ = 1/Ta − 1/Tb: J1 = L₁₁X₁ + L₁₂X₂ and Jh = L₂₁X₁ + L₂₂X₂, with det L > 0. With the asymmetry x = L₁₂/L₂₁ and y = L₁₂L₂₁/det L, the ratio of efficiency at maximum power to Carnot efficiency is xy/(4 + 2y), taken here as given. The second law requires th = (L₁₂ − L₂₁)²/(4 det L) to be at most 1. For x ≠ 1, yt is y at given th, and yb is y at the second-law edge th = 1.
-/

open Real

namespace ThermoelectricHeatEngineInAMagnetic

/-- For positive temperatures, currents and electrochemical potentials, the entropy per unit time delivered to the cold contact by the heat current Jh + (mh − mc)·J1, minus that drawn from the hot contact, equals J1·X₁ + Jh·X₂. -/
theorem entropy_production_eq_currents_times_forces (Ta Tb J1 Jh mh mc : ℝ) (hTa : 0 < Ta) (hTb : 0 < Tb) (hJ1 : 0 < J1) (hJh : 0 < Jh)
    (hmh : 0 < mh) (hmc : 0 < mc) :
    (Jh + (mh - mc) * J1) / Ta - Jh / Tb = J1 * (mh - mc) / Ta + Jh * (1 / Ta - 1 / Tb) := by
  ring

/-- For positive asymmetry x ≠ 1 and y at the second-law edge yb = 4x/(x − 1)², the efficiency at maximum power in units of the Carnot efficiency, x·yb/(4 + 2·yb), equals x²/(x² + 1). -/
theorem efficiency_ratio_at_max_power_on_second_law_edge (x yb : ℝ) (hx : 0 < x) (hne : (x - 1) ^ 2 ≠ 0) (hne1 : 4 + 2 * yb ≠ 0)
    (eyb : yb = 4 * x / (x - 1) ^ 2) :
    x * yb / (4 + 2 * yb) = x ^ 2 / (x ^ 2 + 1) := by
  subst eyb
  grind

/-- For positive asymmetry x ≠ 1, th > 0 and yt = th·4x/(x − 1)², the efficiency at maximum power in units of the Carnot efficiency, x·yt/(4 + 2·yt), equals th·x²/((x − 1)² + 2·th·x). -/
theorem efficiency_ratio_at_max_power_in_terms_of_x_and_th (x th yt : ℝ) (hx : 0 < x) (hth : 0 < th) (hne : (x - 1) ^ 2 ≠ 0) (hne1 : 4 + 2 * yt ≠ 0)
    (hne2 : (x - 1) ^ 2 + 2 * th * x ≠ 0) (eyt : yt = th * 4 * x / (x - 1) ^ 2) :
    x * yt / (4 + 2 * yt) = th * x ^ 2 / ((x - 1) ^ 2 + 2 * th * x) := by
  subst eyt
  grind

end ThermoelectricHeatEngineInAMagnetic
